import Mathlib

/-!
# Hertz contact and rolling threshold for a soft polishing pad

A rigid flat wafer presses without adhesion on a linearly elastic polishing pad with contact modulus Es = E/(1 − ν²) (Young's modulus E, Poisson's ratio ν). The load is carried by ns independent, equally high asperities per unit nominal area, with spherical tips of radius Rs. Each contact has radius a ≪ Rs; r is the distance from its axis.

The following results are taken as given. The frictionless Hertz pressure k√(a² − r²) displaces the surface into the pad by πk(2a² − r²)/(4Es) for r ≤ a. With k = 2Es/(πRs), the nominal pressure (load per wafer area) is 4·ns·Es·a³/(3Rs). Embedded abrasive particles slide and cut where the local pressure reaches the critical value pcs, and otherwise roll. Sliding begins when the peak pressure k·a reaches pcs, at the contact radius π·Rs·pcs/(2Es). The theorems verify two algebraic steps.
-/

open Real

namespace HertzContactAndRollingThresholdFor

/-- With k = 2Es/(πRs), the displacement expression πk(2a² − r²)/(4Es) equals a²/Rs − r²/(2Rs), the overlap of the undeformed paraboloidal tip with a wafer advanced by a²/Rs beyond first touch. -/
theorem hertz_displacement_eq_paraboloid_overlap (a r Es Rs : ℝ) (ha : 0 < a) (hr : 0 < r) (hEs : 0 < Es) (hRs : 0 < Rs) :
    π * (2 * Es / (π * Rs)) * (2 * a ^ 2 - r ^ 2) / (4 * Es) = a ^ 2 / Rs - r ^ 2 / (2 * Rs) := by
  field_simp
  ring

/-- The nominal pressure 4·ns·Es·a³/(3Rs), evaluated at the threshold contact radius a = π·Rs·pcs/(2Es), equals π³·ns·Rs²·pcs³/(6Es²). -/
theorem nominal_pressure_at_threshold_contact_radius (Es Rs ns pcs : ℝ) (hEs : 0 < Es) (hRs : 0 < Rs) (hns : 0 < ns) (hpcs : 0 < pcs) :
    4 * ns * Es * (π * Rs * pcs / (2 * Es)) ^ 3 / (3 * Rs) = π ^ 3 * ns * Rs ^ 2 * pcs ^ 3 / (6 * Es ^ 2) := by
  field_simp
  ring

end HertzContactAndRollingThresholdFor
